import Mathlib

/-!
# Zeeman intervals of the hydrogen 2P levels with an anomalous magnetic moment

An electron of mass m, charge e and g = 2(1 + κ) is bound in hydrogen in a uniform magnetic field B (ħ = c = 1). Energies are kept through order mα⁴, and the anomaly κ (kap) is the only radiative correction. The Larmor frequency is b = |e|B/2m (blar), and y = (1 + 2κ)b (ysym). The zero-field interval between 2P₃/₂ and 2P₁/₂ is Δ (Dsym).

The following results are premises. Intervals between sublevels of opposite magnetic quantum number M are u = 2(2 + κ)b for 2P₃/₂, M = ±3/2; v = b + s for 2P₃/₂, M = ±1/2; and w = b − s for 2P₁/₂. Here s = (R₊ − R₋)/2, where R± = √((y ± Δ/3)² + 8Δ²/9) (RA for R₊, RB for R₋) separates the two sublevels with M = ±1/2. To first order in the field, s = y/3.
-/

open Real

namespace ZeemanIntervalsOfTheHydrogenP

/-- With u = 2(2 + κ)b and the first-order interval w = b − (1 + 2κ)b/3, the ratio (u − 6w)/(u + 3w) equals κ, for positive κ and b and a nonzero denominator. -/
theorem anomaly_from_first_order_zeeman_intervals (kap blar : ℝ) (hkap : 0 < kap) (hblar : 0 < blar)
    (hne : 2 * (2 + kap) * blar + 3 * (blar - (1 + 2 * kap) * blar / 3) ≠ 0) :
    (2 * (2 + kap) * blar - 6 * (blar - (1 + 2 * kap) * blar / 3)) / (2 * (2 + kap) * blar + 3 * (blar - (1 + 2 * kap) * blar / 3)) = kap := by
  field_simp
  ring

/-- For positive Δ and y, the derivative of s = (R₊ − R₋)/2 with respect to y at fixed Δ is [(y + Δ/3)/R₊ − (y − Δ/3)/R₋]/2. -/
theorem deriv_half_difference_of_sublevel_gaps_wrt_y (Dsym ysym RA RB : ℝ) (hDsym : 0 < Dsym) (hysym : 0 < ysym) (hne : RB ≠ 0)
    (eRA : RA = √((ysym + Dsym / 3) ^ 2 + 8 * Dsym ^ 2 / 9))
    (eRB : RB = √((ysym - Dsym / 3) ^ 2 + 8 * Dsym ^ 2 / 9)) :
    deriv (fun ysym ↦ (√((ysym + Dsym / 3) ^ 2 + 8 * Dsym ^ 2 / 9) - √((ysym - Dsym / 3) ^ 2 + 8 * Dsym ^ 2 / 9)) / 2) ysym = ((ysym + Dsym / 3) / RA - (ysym - Dsym / 3) / RB) / 2 := by
  subst eRB eRA
  have hder : HasDerivAt (fun ysym ↦ (√((ysym + Dsym / 3) ^ 2 + 8 * Dsym ^ 2 / 9) - √((ysym - Dsym / 3) ^ 2 + 8 * Dsym ^ 2 / 9)) / 2) _ ysym :=
    ((((((hasDerivAt_id' _).add_const (Dsym / 3)).fun_pow 2).add_const (8 * Dsym ^ 2 / 9)).sqrt (by positivity)).fun_sub (((((hasDerivAt_id' _).sub_const (Dsym / 3)).fun_pow 2).add_const (8 * Dsym ^ 2 / 9)).sqrt (by positivity))).div_const 2
  rw [hder.deriv]
  ring

end ZeemanIntervalsOfTheHydrogenP
